import Mathlib

/-!
# McWeeny purification: identities for one eigenvalue

McWeeny purification iterates D′ = 3D² − 2D³ to drive a real symmetric one-spin density matrix D, in an orthonormal basis, toward a projector. Each eigenvalue (occupation) n moves independently under f(n) = 3n² − 2n³. The theorems are identities in a real number y.

Where fy appears, y is an occupation and fy = f(y) is its value after one step. In the theorems named "centred", y is an eigenvalue of X = 2D − 1, so the occupation is (1+y)/2. In those named "sign_aligned", y is an eigenvalue of SX, where S is the matrix sign of the starting X, assumed nonsingular. There the target value is 1, and (1−y)/2 is the occupation's error. Eigenvalues of both X and SX follow the Newton–Schulz step y ↦ (3y − y³)/2.
-/

open Real

namespace McweenyPurificationIdentitiesForOneEigenvalue

/-- One purification step changes an occupation y by −y(1 − y)(1 − 2y). -/
theorem occupation_change_factorization (y fy : ℝ) (efy : fy = 3 * y ^ 2 - 2 * y ^ 3) :
    fy - y = (-y) * (1 - y) * (1 - 2 * y) := by
  subst efy
  ring

/-- After one step, the occupation minus 1/2 equals −2(y − 1/2)(y − n₋)(y − n₊), where n₋ = (1 − √3)/2 and n₊ = (1 + √3)/2. -/
theorem new_occupation_minus_half_factorization (y fy : ℝ) (efy : fy = 3 * y ^ 2 - 2 * y ^ 3) :
    fy - 1 / 2 = (-2) * (y - 1 / 2) * (y - (1 - √3) / 2) * (y - (1 + √3) / 2) := by
  subst efy
  grind

/-- The purification step commutes with reflection of the occupation about 1/2: f(1 − y) = 1 − f(y). -/
theorem purification_commutes_with_reflection (y fy : ℝ) (efy : fy = 3 * y ^ 2 - 2 * y ^ 3) :
    3 * (1 - y) ^ 2 - 2 * (1 - y) ^ 3 = 1 - fy := by
  subst efy
  ring

/-- Applying the purification step to the occupation (1 + y)/2 and returning to the centred variable gives the Newton–Schulz step: 2f((1 + y)/2) − 1 = (3y − y³)/2. -/
theorem centred_purification_is_newton_schulz (y : ℝ) :
    2 * (3 * ((1 + y) / 2) ^ 2 - 2 * ((1 + y) / 2) ^ 3) - 1 = (3 * y - y ^ 3) / 2 := by
  ring

/-- The new centred eigenvalue, written in the form (1 + y)²(2 − y)/2 − 1, equals the Newton–Schulz value (3y − y³)/2. -/
theorem centred_factored_step_is_newton_schulz (y : ℝ) :
    (1 + y) ^ 2 * (2 - y) / 2 - 1 = (3 * y - y ^ 3) / 2 := by
  ring

/-- After one Newton–Schulz step, the deviation from 1 equals the square of the previous deviation 1 − y, multiplied by (2 + y)/2. -/
theorem sign_aligned_deviation_has_squared_factor (y : ℝ) :
    1 - (3 * y - y ^ 3) / 2 = (1 - y) ^ 2 * (2 + y) / 2 := by
  ring

/-- One Newton–Schulz step takes the error e = (1 − y)/2 to exactly 3e² − 2e³. -/
theorem sign_aligned_error_recurrence (y : ℝ) :
    (1 - (3 * y - y ^ 3) / 2) / 2 = 3 * ((1 - y) / 2) ^ 2 - 2 * ((1 - y) / 2) ^ 3 := by
  ring

end McweenyPurificationIdentitiesForOneEigenvalue
